import Mathlib

/-!
# Phosphorus on a silicon surface: burial decay and coverage balance

Phosphine supplies phosphorus to the surface of a growing silicon film. Growth buries phosphorus at a concentration equal to its surface density divided by the segregation length L, which is taken as independent of coverage. With supply and desorption stopped, the surface density after growth of a further thickness z is N0 exp(−z/L), where N0 is its value at z = 0.

During supply, phosphorus occupies a fraction x of the surface sites at random. Phosphine adsorbs on two empty neighbouring sites and leaves one phosphorus atom; two neighbouring phosphorus atoms desorb together as P₂. The number u is the square root of the adsorption rate on an empty surface divided by the desorption rate from a full one, both counted in phosphorus atoms per site and time. Without burial, the steady coverage is u/(1 + u).
-/

open Real

namespace PhosphorusOnASiliconSurfaceBurial

/-- The derivative of the surface density N0 exp(−z/L) with respect to the grown thickness z is minus the surface density divided by the segregation length L. -/
theorem deriv_surface_density_eq_neg_density_div_segregation_length (z L N0 : ℝ) (hz : 0 < z) (hL : 0 < L) (hN0 : 0 < N0) :
    deriv (fun z ↦ N0 * exp ((-z) / L)) z = (-N0) * exp ((-z) / L) / L := by
  have hder : HasDerivAt (fun z ↦ N0 * exp ((-z) / L)) _ z :=
    ((hasDerivAt_id' _).fun_neg.div_const L).exp.const_mul N0
  rw [hder.deriv]
  ring

/-- Adsorption minus desorption, in units of the desorption rate from a full surface, is u²(1 − x)² − x². It factors into 1 + u, the difference between the burial-free steady coverage u/(1 + u) and the coverage x, and u(1 − x) + x. -/
theorem adsorption_minus_desorption_factorization (u x : ℝ) (hu : 0 < u) (hx : 0 < x) :
    u ^ 2 * (1 - x) ^ 2 - x ^ 2 = (1 + u) * (u / (1 + u) - x) * (u * (1 - x) + x) := by
  field_simp
  ring

end PhosphorusOnASiliconSurfaceBurial
